import Mathlib

/-!
# Disilane in place of hydrogen in metal deposition from a fluoride

A metal film M is deposited from the gas MFₙ at one temperature, either with hydrogen (process A) or with disilane (process B):

A: MFₙ + (n/2) H₂ → M + n HF
B: MFₙ + (n/(2q)) Si₂H₆ → M + (n/q) SiH₄₋qFq + ((q−1)n/(2q)) H₂

Here n is the number of fluorine atoms per metal atom, and q is the number per molecule of the silicon fluoride. The surface returns to its initial state after each cycle. The chemical potentials are gM (film), gP (precursor MFₙ), gHF (HF), gH (H₂), gD (disilane) and gS (silicon fluoride). Those of film, precursor and H₂ are the same in both processes.

fullA and fullB are the reaction free energies of A and B per mole of M deposited. exch is that of the exchange reaction Si₂H₆ + 2q HF → 2 SiH₄₋qFq + (2q−1) H₂ per mole of disilane.
-/

open Real

namespace DisilaneInPlaceOfHydrogenIn

/-- The reaction free energy per mole of metal with disilane minus that with hydrogen equals n/(2q) times the free energy of the exchange reaction. -/
theorem free_energy_difference_eq_exchange (n q gM gP gHF gH gD gS exch fullA fullB : ℝ) (hn : 0 < n) (hq : 0 < q)
    (eexch : exch = 2 * gS + (2 * q - 1) * gH - gD - 2 * q * gHF)
    (efullA : fullA = gM + n * gHF - gP - n * gH / 2)
    (efullB : fullB = gM + n * gS / q + n * (q - 1) * gH / (2 * q) - gP - n * gD / (2 * q)) :
    fullB - fullA = n * exch / (2 * q) := by
  subst efullB efullA eexch
  field_simp
  ring

/-- The derivative of the free energy difference between the disilane and hydrogen processes with respect to the precursor's chemical potential is zero, with the other chemical potentials held fixed. -/
theorem deriv_free_energy_difference_precursor_eq_zero (n q gM gP gHF gH gD gS : ℝ) (hn : 0 < n) (hq : 0 < q) :
    deriv (fun gP ↦ gM + n * gS / q + n * (q - 1) * gH / (2 * q) - gP - n * gD / (2 * q) - (gM + n * gHF - gP - n * gH / 2)) gP = 0 := by
  have hder : HasDerivAt (fun gP ↦ gM + n * gS / q + n * (q - 1) * gH / (2 * q) - gP - n * gD / (2 * q) - (gM + n * gHF - gP - n * gH / 2)) _ gP :=
    (((hasDerivAt_id' _).const_sub (gM + n * gS / q + n * (q - 1) * gH / (2 * q))).sub_const (n * gD / (2 * q))).fun_sub (((hasDerivAt_id' _).const_sub (gM + n * gHF)).sub_const (n * gH / 2))
  rw [hder.deriv]
  ring

end DisilaneInPlaceOfHydrogenIn
